import Mathlib

/-!
# Dilatation centre in an elastic medium and in a flat sheet

A dilatation centre of strength P > 0 pushes outward in a linear, isotropic elastic medium, either a three-dimensional solid or a sheet kept flat. Its action is smeared over a small ball or disc of radius a, which amounts to an outward pressure at r = a. The Lamé constants are lam and mu, per volume in the solid and per area in the sheet; the bulk moduli are K3 in the solid and K2 in the sheet. In the infinite medium the radial displacement outside the source is C3/r² in the solid and C2/r in the sheet. Clamping the sheet at a radius R adds the displacement −C2·r/R² inside, a uniform dilatation, and removes the field beyond R. The formulas for the stresses, pressures and energies are premises.
-/

open Real

namespace DilatationCentreInAnElasticMedium

/-- In the solid, the radial stress just inside r = a minus that just outside equals the source pressure 3P/(4πa³). -/
theorem radial_stress_jump_eq_pressure_solid (a lam mu P C3 K3 : ℝ) (ha : 0 < a) (hlam : 0 < lam) (hmu : 0 < mu) (hP : 0 < P)
    (eC3 : C3 = P / (4 * π * (lam + 2 * mu))) (eK3 : K3 = lam + 2 * mu / 3) :
    (3 * K3 + 4 * mu) * C3 / a ^ 3 = 3 * P / (4 * π * a ^ 3) := by
  subst eK3 eC3
  field_simp
  ring

/-- In the flat sheet, the radial stress just inside r = a minus that just outside equals the source pressure P/(πa²). -/
theorem radial_stress_jump_eq_pressure_sheet (a lam mu P C2 K2 : ℝ) (ha : 0 < a) (hlam : 0 < lam) (hmu : 0 < mu) (hP : 0 < P)
    (eC2 : C2 = P / (2 * π * (lam + 2 * mu))) (eK2 : K2 = lam + mu) :
    (2 * K2 + 2 * mu) * C2 / a ^ 2 = P / (π * a ^ 2) := by
  subst eK2 eC2
  field_simp
  ring

/-- In the flat sheet, the elastic energy of the added dilatation within R and that of the infinite-sheet field beyond R sum to P²/(2π(λ + 2μ)R²). -/
theorem dilatation_energy_add_tail_energy_sheet (R lam mu P C2 K2 : ℝ) (hR : 0 < R) (hlam : 0 < lam) (hmu : 0 < mu) (hP : 0 < P)
    (eC2 : C2 = P / (2 * π * (lam + 2 * mu))) (eK2 : K2 = lam + mu) :
    2 * π * K2 * C2 ^ 2 / R ^ 2 + 2 * π * mu * C2 ^ 2 / R ^ 2 = P ^ 2 / (2 * π * (lam + 2 * mu) * R ^ 2) := by
  subst eK2 eC2
  field_simp
  ring

end DilatationCentreInAnElasticMedium
